import Mathlib

/-!
# Occupation, zero-frequency noise and switching rate of a two-level charge trap

A charge trap switches between empty and filled as a classical Markov process with constant positive rates: g1 for filling an empty trap and g2 for emptying a filled one. P is the probability that the trap is filled at time t, p0 is this probability at time zero, and nb = g1/(g1 + g2) is the stationary occupation. A signal, such as the current of a nearby single-electron transistor or the angular frequency of a qubit, changes without delay by a step D when the trap fills. In the stationary state its two-sided noise spectrum at angular frequency ω is the Lorentzian S(ω) = 2D²·nb(1 − nb)·Γ/(Γ² + ω²), with Γ = g1 + g2, so that S(0) = 2D²·g1·g2/(g1 + g2)³. This spectrum is taken as given; the theorems prove algebra and calculus steps concerning the occupation, factors of the spectrum and the switching rate.
-/

open Real

namespace OccupationZeroFrequencyNoiseAndSwitching

/-- For t > 0 and p0 > 0, the occupation probability P = nb + (p0 − nb)·exp(−(g1 + g2)·t) satisfies the master equation dP/dt = g1·(1 − P) − g2·P. -/
theorem relaxing_occupation_satisfies_master_equation (g1 g2 t p0 nb P : ℝ) (hg1 : 0 < g1) (hg2 : 0 < g2) (ht : 0 < t) (hp0 : 0 < p0)
    (enb : nb = g1 / (g1 + g2)) (eP : P = nb + (p0 - nb) * exp ((-(g1 + g2)) * t)) :
    deriv (fun t ↦ g1 / (g1 + g2) + (p0 - g1 / (g1 + g2)) * exp ((-(g1 + g2)) * t)) t = g1 * (1 - P) - g2 * P := by
  subst eP enb
  have hder : HasDerivAt (fun t ↦ g1 / (g1 + g2) + (p0 - g1 / (g1 + g2)) * exp ((-(g1 + g2)) * t)) _ t :=
    (((hasDerivAt_id' _).const_mul (-(g1 + g2))).exp.const_mul (p0 - g1 / (g1 + g2))).const_add (g1 / (g1 + g2))
  rw [hder.deriv]
  field_simp
  ring

/-- For p0 > 0, the exponentially relaxing occupation probability takes the value p0 at t = 0. -/
theorem relaxing_occupation_has_initial_value (g1 g2 p0 : ℝ) (hg1 : 0 < g1) (hg2 : 0 < g2) (hp0 : 0 < p0) :
    g1 / (g1 + g2) + (p0 - g1 / (g1 + g2)) * exp ((-(g1 + g2)) * 0) = p0 := by
  norm_num

/-- The factor nb·(1 − nb) in the noise spectrum equals 1/4 minus the squared deviation of the stationary occupation from 1/2. -/
theorem asymmetry_factor_eq_quarter_sub_square (g1 g2 nb : ℝ) (hg1 : 0 < g1) (hg2 : 0 < g2) (enb : nb = g1 / (g1 + g2)) :
    nb * (1 - nb) = 1 / 4 - (nb - 1 / 2) ^ 2 := by
  subst enb
  ring

/-- At fixed filling rate g1, the factor g1·g2/(g1 + g2)³ of the zero-frequency noise has the derivative g1·(g1 − 2·g2)/(g1 + g2)⁴ with respect to the emptying rate g2. -/
theorem zero_frequency_noise_factor_deriv_emptying_rate (g1 g2 : ℝ) (hg1 : 0 < g1) (hg2 : 0 < g2) :
    deriv (fun g2 ↦ g1 * g2 / (g1 + g2) ^ 3) g2 = g1 * (g1 - 2 * g2) / (g1 + g2) ^ 4 := by
  have hder : HasDerivAt (fun g2 ↦ g1 * g2 / (g1 + g2) ^ 3) _ g2 :=
    ((hasDerivAt_id' _).const_mul g1).fun_div (((hasDerivAt_id' _).const_add g1).fun_pow 3) (by positivity)
  rw [hder.deriv]
  field_simp
  ring

/-- The stationary mean number of switches per unit time in both directions together, (1 − nb)·g1 + nb·g2, equals 2·g1·g2/(g1 + g2). -/
theorem mean_switching_rate_eq_harmonic_mean_of_rates (g1 g2 nb : ℝ) (hg1 : 0 < g1) (hg2 : 0 < g2) (enb : nb = g1 / (g1 + g2)) :
    (1 - nb) * g1 + nb * g2 = 2 * g1 * g2 / (g1 + g2) := by
  subst enb
  field_simp
  ring

end OccupationZeroFrequencyNoiseAndSwitching
